import Mathlib

/-!
# Gallium deposit from a trimethylgallium dose with methyl loss

In a GaAs growth cycle, trimethylgallium adsorbs on equivalent, independent open sites at constant rate a; each adsorption deposits one Ga atom and blocks the site with methyl. Blocked sites lose methyl and reopen at constant rate d; lam = a + d. Gallium neither desorbs nor migrates. After a dose of length t, thg is the open fraction, starting from th0. The deposit in monolayers, the time integral of a times the open fraction, is N(t; th0) = a·d·t/lam + a·(th0 − d/lam)·(1 − exp(−lam·t))/lam. Nt and Bt are the deposit and blocked fraction for an initially fully open surface. Nx is that deposit in terms of the exposure x = a·t and rate ratio ep = d/a. During a pause of length tau between two doses, without arsenic, nothing adsorbs and the blocked fraction is multiplied by exp(−d·tau).
-/

open Real

namespace GalliumDepositFromATrimethylgalliumDose

/-- The open fraction thg = d/lam + (th0 − d/lam)·exp(−lam·t) has the time derivative −a·thg + d·(1 − thg): adsorption removes open sites and methyl loss creates them. -/
theorem open_fraction_satisfies_rate_equation (a d t th0 lam thg : ℝ) (ha : 0 < a) (hd : 0 < d) (ht : 0 < t) (hth0 : 0 < th0)
    (elam : lam = a + d) (ethg : thg = d / lam + (th0 - d / lam) * exp ((-lam) * t)) :
    deriv (fun t ↦ d / (a + d) + (th0 - d / (a + d)) * exp ((-(a + d)) * t)) t = (-a) * thg + d * (1 - thg) := by
  subst ethg elam
  have hder : HasDerivAt (fun t ↦ d / (a + d) + (th0 - d / (a + d)) * exp ((-(a + d)) * t)) _ t :=
    (((hasDerivAt_id' _).const_mul (-(a + d))).exp.const_mul (th0 - d / (a + d))).const_add (d / (a + d))
  rw [hder.deriv]
  field_simp
  ring

/-- At t = 0 the expression for the open fraction equals th0. -/
theorem open_fraction_initial_value (a d th0 : ℝ) (ha : 0 < a) (hd : 0 < d) (hth0 : 0 < th0) :
    d / (a + d) + (th0 - d / (a + d)) * exp ((-(a + d)) * 0) = th0 := by
  norm_num

/-- For th0 = 1, the deposit N(t; th0) equals Nt = a·d·t/(a + d) + a²·(1 − exp(−(a + d)·t))/(a + d)². -/
theorem deposit_from_fully_open_surface (a d t Nt : ℝ) (ha : 0 < a) (hd : 0 < d) (ht : 0 < t)
    (eNt : Nt = a * d * t / (a + d) + a ^ 2 * (1 - exp ((-(a + d)) * t)) / (a + d) ^ 2) :
    a * d * t / (a + d) + a * (1 - d / (a + d)) * (1 - exp ((-(a + d)) * t)) / (a + d) = Nt := by
  subst eNt
  field_simp
  ring

/-- For th0 = 1, one minus the open fraction equals Bt = a·(1 − exp(−lam·t))/lam. -/
theorem blocked_fraction_from_fully_open_surface (a d t lam Bt : ℝ) (ha : 0 < a) (hd : 0 < d) (ht : 0 < t) (elam : lam = a + d)
    (eBt : Bt = a * (1 - exp ((-lam) * t)) / lam) :
    1 - (d / (a + d) + (1 - d / (a + d)) * exp ((-(a + d)) * t)) = Bt := by
  subst eBt elam
  field_simp
  ring

/-- For d = 0, the expression for the deposit on an initially fully open surface reduces to the self-limiting curve 1 − exp(−a·t). -/
theorem deposit_without_methyl_loss (a t : ℝ) (ha : 0 < a) (ht : 0 < t) (hne : a + 0 ≠ 0) (hne1 : (a + 0) ^ 2 ≠ 0) :
    a * 0 * t / (a + 0) + a ^ 2 * (1 - exp ((-(a + 0)) * t)) / (a + 0) ^ 2 = 1 - exp ((-a) * t) := by
  field_simp
  ring

/-- The time derivative of the deposit on an initially fully open surface is the constant a·d/lam plus the decaying term a²·exp(−lam·t)/lam. -/
theorem deposition_rate_eq_constant_plus_exponential (a d t lam : ℝ) (ha : 0 < a) (hd : 0 < d) (ht : 0 < t) (elam : lam = a + d) :
    deriv (fun t ↦ a * d * t / (a + d) + a ^ 2 * (1 - exp ((-(a + d)) * t)) / (a + d) ^ 2) t = a * d / lam + a ^ 2 * exp ((-lam) * t) / lam := by
  subst elam
  have hder : HasDerivAt (fun t ↦ a * d * t / (a + d) + a ^ 2 * (1 - exp ((-(a + d)) * t)) / (a + d) ^ 2) _ t :=
    (((hasDerivAt_id' _).const_mul (a * d)).div_const (a + d)).fun_add (((((hasDerivAt_id' _).const_mul (-(a + d))).exp.const_sub 1).const_mul (a ^ 2)).div_const ((a + d) ^ 2))
  rw [hder.deriv]
  field_simp

/-- With d = ep·a and t = x/a, the deposit on an initially fully open surface becomes Nx = ep·x/(1 + ep) + (1 − exp(−(1 + ep)·x))/(1 + ep)², which depends only on x and ep. -/
theorem deposit_in_terms_of_exposure_and_rate_ratio (a x ep Nx : ℝ) (ha : 0 < a) (hx : 0 < x) (hep : 0 < ep)
    (eNx : Nx = ep * x / (1 + ep) + (1 - exp ((-(1 + ep)) * x)) / (1 + ep) ^ 2) :
    a * (ep * a) * (x / a) / (a + ep * a) + a ^ 2 * (1 - exp ((-(a + ep * a)) * (x / a))) / (a + ep * a) ^ 2 = Nx := by
  subst eNx
  field_simp

/-- The deposit Nt of a first dose, plus that of a second dose of the same length starting from the open fraction 1 − Bt·exp(−d·tau) left after the pause, equals 2·Nt − Bt²·exp(−d·tau). -/
theorem deposit_of_two_doses_with_pause (a d t tau lam Bt Nt : ℝ) (ha : 0 < a) (hd : 0 < d) (ht : 0 < t) (htau : 0 < tau)
    (elam : lam = a + d) (eBt : Bt = a * (1 - exp ((-lam) * t)) / lam)
    (eNt : Nt = a * d * t / (a + d) + a ^ 2 * (1 - exp ((-(a + d)) * t)) / (a + d) ^ 2) :
    Nt + (a * d * t / (a + d) + a * (1 - Bt * exp ((-d) * tau) - d / (a + d)) * (1 - exp ((-(a + d)) * t)) / (a + d)) = 2 * Nt - Bt ^ 2 * exp ((-d) * tau) := by
  subst eNt eBt elam
  field_simp
  ring

end GalliumDepositFromATrimethylgalliumDose
